import Mathlib

/-!
# Exponents of face weights and height probabilities in the Andrews–Baxter–Forrester model

In the Andrews–Baxter–Forrester model, heights 1, …, r−1 occupy a square lattice, neighbours differing by 1. In regime III (nome p = e^(−ε), spectral parameter 0 < u < 1), put x = exp(−4π²/(rε)) and φ(h) = h(h−r)/(4r). As x → 0 with w = x^u fixed, surviving faces have left height l, right height n and equal top and bottom heights m. Up to a common factor, their weights are w^(1/2−1/r) for l ≠ n and w^(±(l/r−1/2)) for l = n, m = l±1.

With distant heights alternating between b and b+1, the probability of centre height a has normalisation Σ [a]g(a), over integers a of one parity. Here g(a) = x^((rb−(r−1)a)²/(2r(r−1))), and the theta function [a] is proportional to Σ (−1)^v x^((a+r(v−1/2))²/(2r)), summed over integers v. The theorems are algebraic identities between these exponents, stated for positive real variables.
-/

open Real

namespace ExponentsOfFaceWeightsAndHeight

/-- For a face with left and right heights l and top and bottom heights l+1, the exponent l/r − 1/2 of w in the limiting weight equals −1/(2r) + 2φ(l+1) − 2φ(l). -/
theorem equal_side_heights_weight_exponent_in_terms_of_phi (l r : ℝ) (hl : 0 < l) (hr : 0 < r) :
    l / r - 1 / 2 = (-1) / (2 * r) + 2 * ((l + 1) * (l + 1 - r) / (4 * r)) - 2 * (l * (l - r) / (4 * r)) := by
  field_simp
  ring

/-- For a face with left height l, right height l+2 and top and bottom heights l+1, the part −1/r of the exponent 1/2 − 1/r of w equals −1/(2r) + 2φ(l+1) − φ(l) − φ(l+2). -/
theorem unequal_side_heights_weight_exponent_in_terms_of_phi (l r : ℝ) (hl : 0 < l) (hr : 0 < r) :
    (-1) / r = (-1) / (2 * r) + 2 * ((l + 1) * (l + 1 - r) / (4 * r)) - l * (l - r) / (4 * r) - (l + 2) * (l + 2 - r) / (4 * r) := by
  ring

/-- For positive a, b, v and r with r ≠ 1, the exponent of x in term v of the series for [a], added to the exponent of x in g(a), equals (a−b+v−1/2)²/2 + ((r−1)(v−1/2)+b)²/(2(r−1)). -/
theorem normalisation_term_exponent_as_sum_of_squares (a b v r : ℝ) (ha : 0 < a) (hb : 0 < b) (hv : 0 < v) (hr : 0 < r)
    (hne : 2 * r * (r - 1) ≠ 0) (hne1 : 2 * (r - 1) ≠ 0) :
    (a + r * (v - 1 / 2)) ^ 2 / (2 * r) + (r * b - (r - 1) * a) ^ 2 / (2 * r * (r - 1)) = (a - b + v - 1 / 2) ^ 2 / 2 + ((r - 1) * (v - 1 / 2) + b) ^ 2 / (2 * (r - 1)) := by
  grind

end ExponentsOfFaceWeightsAndHeight
